import Mathlib

/-!
# Axial response of a confocal microscope to a plane surface

A reflection confocal microscope with a point detector focuses coherent light of vacuum wavelength λ, through a medium of index 1, onto a plane surface displaced by z from focus. The aberration-free objective has focal length f and aperture angle α. By the sine condition, a ray at angle th to the axis has pupil radius ρ = f sin(th). If equal solid angles contribute equal amplitudes at focus, the normalized signal is (sin v / v)², where v = (2πz/λ)(1 − cos α).

The sample is a non-absorbing half-space of real refractive index nn. With u = cos(th) and w = √(nn² − 1 + u²), its Fresnel coefficients, taken as ratios of reflected to incident tangential electric field, are r_s = (u − w)/(u + w) and r_p = (w − nn²u)/(w + nn²u). The theorems treat u, w and nn as arbitrary positive numbers.
-/

open Real

namespace AxialResponseOfAConfocalMicroscope

/-- For the pupil radius ρ = f sin(th), with f and th positive, ρ · dρ/d(th) = f² cos(th) sin(th). -/
theorem pupil_radius_mul_deriv_under_sine_condition (f th : ℝ) (hf : 0 < f) (hth : 0 < th) :
    f * sin th * deriv (fun th ↦ f * sin th) th = f ^ 2 * cos th * sin th := by
  have hder : HasDerivAt (fun th ↦ f * sin th) _ th :=
    (hasDerivAt_id' _).sin.const_mul f
  rw [hder.deriv]
  ring

/-- For v > 0, the derivative of sin v / v with respect to v is −g(v)/v², where g(v) = sin v − v cos v. -/
theorem deriv_sin_div_self (v : ℝ) (hv : 0 < v) :
    deriv (fun v ↦ sin v / v) v = (-(sin v - v * cos v)) / v ^ 2 := by
  have hder : HasDerivAt (fun v ↦ sin v / v) _ v :=
    (hasDerivAt_id' _).sin.fun_div (hasDerivAt_id' _) (by positivity)
  rw [hder.deriv]
  ring

/-- For v > 0, the derivative of g(v) = sin v − v cos v with respect to v is v sin v. -/
theorem deriv_sin_sub_mul_cos (v : ℝ) (hv : 0 < v) :
    deriv (fun v ↦ sin v - v * cos v) v = v * sin v := by
  have hder : HasDerivAt (fun v ↦ sin v - v * cos v) _ v :=
    (hasDerivAt_id' _).sin.fun_sub ((hasDerivAt_id' _).fun_mul (hasDerivAt_id' _).cos)
  rw [hder.deriv]
  ring

/-- The Fresnel coefficient for s polarization satisfies u(1 − r_s) = w(1 + r_s). -/
theorem fresnel_s_coefficient_relation (u w : ℝ) (hu : 0 < u) (hw : 0 < w) :
    u * (1 - (u - w) / (u + w)) = w * (1 + (u - w) / (u + w)) := by
  field_simp
  ring

/-- The Fresnel coefficient for p polarization satisfies (1 − r_p)/u = nn²(1 + r_p)/w. -/
theorem fresnel_p_coefficient_relation (u w nn : ℝ) (hu : 0 < u) (hw : 0 < w) (hnn : 0 < nn) :
    (1 - (w - nn ^ 2 * u) / (w + nn ^ 2 * u)) / u = nn ^ 2 * (1 + (w - nn ^ 2 * u) / (w + nn ^ 2 * u)) / w := by
  field_simp
  ring

/-- The numerator of r_s + r_p over the common denominator (u + w)(w + nn²u) equals 2uw(1 − nn²). -/
theorem numerator_of_fresnel_coefficient_sum (u w nn : ℝ) (hu : 0 < u) (hw : 0 < w) (hnn : 0 < nn) :
    (u - w) * (w + nn ^ 2 * u) + (w - nn ^ 2 * u) * (u + w) = 2 * u * w * (1 - nn ^ 2) := by
  ring

/-- The mean reflection coefficient (r_s + r_p)/2 equals −(nn² − 1)uw / ((u + w)(w + nn²u)). -/
theorem mean_fresnel_coefficient_closed_form (u w nn : ℝ) (hu : 0 < u) (hw : 0 < w) (hnn : 0 < nn) :
    ((u - w) / (u + w) + (w - nn ^ 2 * u) / (w + nn ^ 2 * u)) / 2 = (-(nn ^ 2 - 1)) * u * w / ((u + w) * (w + nn ^ 2 * u)) := by
  field_simp
  ring

end AxialResponseOfAConfocalMicroscope
